import Mathlib

/-!
# Field and Wavenumber Identities for a Shifted Waveguide Boundary

A lossless, non-magnetic waveguide carries a guided mode at fixed frequency. Material 1, with absolute permittivity p1, expands slightly into material 2, with absolute permittivity p2. D is the normal component of the electric displacement field at the boundary, taken as real and positive. To leading order it is the same before and after the shift, so the normal electric field in the strip between the old and new boundaries changes from D/p2 to D/p1.

The second identity concerns a planar film between two identical half-spaces. Here rr is the permittivity of the film divided by that of the half-spaces, b is the propagation constant of the mode, and q is the wavenumber of a plane wave in the half-spaces. The squared transverse wavenumber in the film is κ² = rr·q² − b², and the squared decay constant outside is γ² = b² − q².
-/

open Real

namespace FieldAndWavenumberIdentitiesForA

/-- The permittivity change p1 − p2 in the strip, multiplied by the normal electric fields after and before the shift, equals −(1/p1 − 1/p2) times the square of the normal displacement field. -/
theorem normal_field_term_in_shifted_strip (p1 p2 D : ℝ) (hp1 : 0 < p1) (hp2 : 0 < p2) (hD : 0 < D) :
    (p1 - p2) * (D / p1) * (D / p2) = (-(1 / p1 - 1 / p2)) * D ^ 2 := by
  field_simp
  ring

/-- The squared transverse wavenumber in the film plus rr² times the squared decay constant outside, κ² + rr²·γ², equals (rr − 1)(b² + rr·γ²). -/
theorem film_transverse_wavenumber_identity (rr q b : ℝ) (hrr : 0 < rr) (hq : 0 < q) (hb : 0 < b) :
    rr * q ^ 2 - b ^ 2 + rr ^ 2 * (b ^ 2 - q ^ 2) = (rr - 1) * (b ^ 2 + rr * (b ^ 2 - q ^ 2)) := by
  ring

end FieldAndWavenumberIdentitiesForA
